import Mathlib

/-!
# Interstitial occupation and the entropy of a metatectic reaction

A metal has a low-temperature solid form, a high-temperature solid form and a liquid, each dissolving a little of an interstitial solute. In a given phase, the solute occupies independent sites, c per metal atom; an empty site has weight 1 and a site holding one solute atom has weight z. The logarithm of the sum over occupations, per metal atom, is then c·ln(1 + z).

In the metatectic reaction, the high-temperature solid splits into low-temperature solid and liquid. The constant partition coefficients kH and kL are the solute mole fractions in the high- and low-temperature solid, each divided by that in the liquid. For the pure metal, a is the molar entropy of transition from the low- to the high-temperature solid, and b is the molar entropy of melting of the high-temperature solid.
-/

open Real

namespace InterstitialOccupationAndTheEntropyOf

/-- Multiplying the derivative of c·ln(1 + z) with respect to z by z gives c·z/(1 + z), the mean number of solute atoms per metal atom. -/
theorem solute_per_metal_atom_from_log_occupation_sum (z c : ℝ) (hz : 0 < z) (hc : 0 < c) :
    z * deriv (fun z ↦ c * log (1 + z)) z = c * z / (1 + z) := by
  have hder : HasDerivAt (fun z ↦ c * log (1 + z)) _ z :=
    (((hasDerivAt_id' _).const_add 1).log (by positivity)).const_mul c
  rw [hder.deriv]
  ring

/-- With a share p = (kH − kL)/(1 − kL) of the metal going to the liquid and the rest to the low-temperature solid, the reaction entropy −(1 − p)·a + p·b equals (1 − kH)/(1 − kL) · (r·b − a), where r = (kH − kL)/(1 − kH). -/
theorem metatectic_entropy_in_partition_coefficients (kH kL a b : ℝ) (hkH : 0 < kH) (hkL : 0 < kL) (ha : 0 < a) (hb : 0 < b)
    (hne : 1 - kL ≠ 0) (hne1 : 1 - kH ≠ 0) :
    (-(1 - (kH - kL) / (1 - kL))) * a + (kH - kL) / (1 - kL) * b = (1 - kH) / (1 - kL) * ((kH - kL) / (1 - kH) * b - a) := by
  field_simp
  ring

end InterstitialOccupationAndTheEntropyOf
